import Mathlib

/-!
# Fano factors of a spin-split channel and an Andreev junction

Electrons cross a junction by elastic scattering without interaction. The first two theorems concern one orbital channel between normal leads, without spin flips. Its two spin directions have transmissions p and q, and gg is their sum, the conductance in units of e²/h. The polarisation is (p − q)/(p + q), and the Fano factor is (p(1 − p) + q(1 − q))/(p + q).

In the third theorem one lead is a superconductor, at zero temperature and a bias far below the gap. A barrier of transmission tau per spin stands in the normal conductor before an ideal interface. RA is the probability that an incoming electron returns as a hole, which transfers the charge 2e; otherwise no charge is transferred. The Fano factor is here the variance of the charge transferred per incoming electron divided by its mean, with charge in units of e.
-/

open Real

namespace FanoFactorsOfASpinSplit

/-- The Fano factor of a spin-split channel equals 1 minus half the total transmission times one plus the squared polarisation. -/
theorem fano_factor_from_conductance_and_polarisation (p q : ℝ) (hp : 0 < p) (hq : 0 < q) :
    (p * (1 - p) + q * (1 - q)) / (p + q) = 1 - (p + q) * (1 + ((p - q) / (p + q)) ^ 2) / 2 := by
  field_simp
  ring

/-- At the polarisation 2/gg − 1, which belongs to transmissions 1 and gg − 1, the Fano factor formula 1 − gg(1 + P²)/2 with P as the polarisation gives (gg − 1)(2 − gg)/gg. -/
theorem fano_factor_with_one_spin_direction_fully_open (gg : ℝ) (hgg : 0 < gg) :
    1 - gg * (1 + (2 / gg - 1) ^ 2) / 2 = (gg - 1) * (2 - gg) / gg := by
  field_simp
  ring

/-- If the Andreev reflection probability is (tau/(2 − tau))², the Fano factor of the transferred charge is 8(1 − tau)/(2 − tau)². -/
theorem andreev_fano_factor_from_barrier_transmission (tau RA : ℝ) (htau : 0 < tau) (hne : 2 - tau ≠ 0) (hne1 : 2 * RA ≠ 0)
    (hne2 : (2 - tau) ^ 2 ≠ 0) (eRA : RA = (tau / (2 - tau)) ^ 2) :
    (4 * RA - (2 * RA) ^ 2) / (2 * RA) = 8 * (1 - tau) / (2 - tau) ^ 2 := by
  subst eRA
  field_simp
  ring

end FanoFactorsOfASpinSplit
